import Mathlib

/-!
# Surface scattering in thin films and the crossover thickness of two conductors

A film fills 0 < z < d. Its electrons occupy one spherical parabolic band and obey the linearized Boltzmann equation with one relaxation time. L is the bulk mean free path, y = |cos θ| with θ measured from the film normal, ps is the fraction reflected specularly at either face (the rest scatters diffusely), and q stands for exp(−d/(L·y)). For electrons leaving the face z = 0, the field-induced part of the distribution, divided by its bulk value, is the profile 1 − As·exp(−z/(L·y)), with amplitude As.

Two equally thick films, a metal (1) and a compound (2), have bulk resistivities g1, g2 and surface-correction lengths b1, b2, each equal to (3/8)(1 − ps)·L for its material. To first order in L/d, film i has resistivity gi·(1 + bi/d) or, expanding the conductivity instead, conductivity (1 − bi/d)/gi.
-/

open Real

namespace SurfaceScatteringInThinFilmsAnd

/-- With As = (1 − ps)/(1 − ps·q), the profile h(z) = 1 − As·exp(−z/(L·y)) satisfies L·y·dh/dz + h = 1, the steady Boltzmann equation divided by the bulk solution. -/
theorem profile_solves_reduced_boltzmann_equation (y z L q ps As : ℝ) (hy : 0 < y) (hz : 0 < z) (hL : 0 < L) (hq : 0 < q) (hps : 0 < ps)
    (hne : 1 - ps * q ≠ 0) (eAs : As = (1 - ps) / (1 - ps * q)) :
    L * y * deriv (fun z ↦ 1 - (1 - ps) / (1 - ps * q) * exp ((-z) / (L * y))) z + 1 - As * exp ((-z) / (L * y)) = 1 := by
  subst eAs
  have hder : HasDerivAt (fun z ↦ 1 - (1 - ps) / (1 - ps * q) * exp ((-z) / (L * y))) _ z :=
    (((hasDerivAt_id' _).fun_neg.div_const (L * y)).exp.const_mul ((1 - ps) / (1 - ps * q))).const_sub 1
  rw [hder.deriv]
  field_simp
  ring

/-- The amplitude As = (1 − ps)/(1 − ps·q) satisfies the surface condition: the profile 1 − As of electrons leaving a face equals ps times the profile 1 − As·q of those arriving. -/
theorem amplitude_satisfies_surface_condition (q ps As : ℝ) (hq : 0 < q) (hps : 0 < ps) (hne : 1 - ps * q ≠ 0)
    (eAs : As = (1 - ps) / (1 - ps * q)) :
    1 - As = ps * (1 - As * q) := by
  subst eAs
  field_simp
  ring

/-- The factor (1 − q)/(1 − ps·q), which occurs in the thickness average of the profile, equals 1 minus the term (1 − ps)·q/(1 − ps·q). -/
theorem surface_factor_eq_one_sub_correction (q ps : ℝ) (hq : 0 < q) (hps : 0 < ps) (hne : 1 - ps * q ≠ 0) :
    (1 - q) / (1 - ps * q) = 1 - (1 - ps) * q / (1 - ps * q) := by
  grind

/-- For unequal bulk resistivities, the crossover expression (g2·b1 − g1·b2)/(g2 − g1) of the first-order conductivities exceeds the crossover expression (g1·b1 − g2·b2)/(g2 − g1) of the first-order resistivities by b1 + b2. -/
theorem crossover_expressions_differ_by_sum_of_surface_lengths (b1 b2 g1 g2 : ℝ) (hb1 : 0 < b1) (hb2 : 0 < b2) (hg1 : 0 < g1) (hg2 : 0 < g2)
    (hne : g2 - g1 ≠ 0) :
    (g2 * b1 - g1 * b2) / (g2 - g1) = (g1 * b1 - g2 * b2) / (g2 - g1) + b1 + b2 := by
  field_simp
  ring

end SurfaceScatteringInThinFilmsAnd
